import Mathlib

/-!
# Tikhonov filter for a doping profile before annealing

A silicon delta layer in GaAs is annealed, and its depth profile is measured afterwards. The profile before the anneal is estimated by Tikhonov regularisation, which minimises the squared misfit to the data plus a penalty on the squared profile. The diffusivity D is constant and there is no surface, so an anneal of duration t multiplies the Fourier component at angular wavenumber k by G = exp(−Dk²t). In the theorems, G is this factor, treated as a positive real variable, and al is the dimensionless, positive weight of the penalty. At one wavenumber, f is the Fourier component of the trial profile before the anneal and M is that of the measured profile, both taken as positive real numbers. The Tikhonov filter, which multiplies M to give the estimate, is G/(G² + al).
-/

open Real

namespace TikhonovFilterForADopingProfile

/-- For one Fourier component, the squared misfit plus the penalty equals (G² + al) times the squared deviation of f from the filtered data G·M/(G² + al), plus a term that does not contain f. -/
theorem tikhonov_integrand_eq_completed_square (G f M al : ℝ) (hG : 0 < G) (hf : 0 < f) (hM : 0 < M) (hal : 0 < al) :
    (G * f - M) ^ 2 + al * f ^ 2 = (G ^ 2 + al) * (f - G * M / (G ^ 2 + al)) ^ 2 + al * M ^ 2 / (G ^ 2 + al) := by
  field_simp
  ring

/-- The derivative of the filter G/(G² + al) with respect to the anneal factor G, at fixed penalty weight al, is (al − G²)/(G² + al)². -/
theorem deriv_tikhonov_filter_wrt_anneal_factor (G al : ℝ) (hG : 0 < G) (hal : 0 < al) :
    deriv (fun G ↦ G / (G ^ 2 + al)) G = (al - G ^ 2) / (G ^ 2 + al) ^ 2 := by
  have hder : HasDerivAt (fun G ↦ G / (G ^ 2 + al)) _ G :=
    (hasDerivAt_id' _).fun_div (((hasDerivAt_id' _).fun_pow 2).add_const al) (by positivity)
  rw [hder.deriv]
  ring

end TikhonovFilterForADopingProfile
